import Mathlib

/-!
# Vertical redistribution of trapped electrons in a SONOS nitride

In a SONOS memory cell, a nitride layer between a tunnel oxide and a blocking oxide holds trapped electrons. They move only along the layer normal and none leaves the nitride. The oxides carry no charge.

In the theorem on the relative threshold loss, z is the distance of the initial charge centroid from the blocking-oxide interface, and a is the blocking-oxide thickness times the ratio of nitride to blocking-oxide permittivity. The loss is relative to the initial threshold contribution of the electrons.

In the theorem on the relaxing profile, z is the distance from the tunnel-oxide interface, t the time, d the nitride thickness, Qm the magnitude of the stored charge per area, k the relaxation rate and g the initial relative amplitude of the cosine term. Charge density and flux are counted as positive magnitudes, the flux toward the gate.
-/

open Real

namespace VerticalRedistributionOfTrappedElectronsIn

/-- For complete transfer of the stored charge to the blocking-oxide interface, the relative threshold loss z/(z + a) has the derivative a/(z + a)² with respect to z. -/
theorem deriv_relative_threshold_loss_of_complete_transfer (z a : ℝ) (hz : 0 < z) (ha : 0 < a) :
    deriv (fun z ↦ z / (z + a)) z = a / (z + a) ^ 2 := by
  have hder : HasDerivAt (fun z ↦ z / (z + a)) _ z :=
    (hasDerivAt_id' _).fun_div ((hasDerivAt_id' _).add_const a) (by positivity)
  rw [hder.deriv]
  ring

/-- For the charge density with a decaying cosine term and the given sine-shaped flux, the time derivative of the density equals minus the derivative of the flux with respect to z. -/
theorem relaxing_cosine_profile_satisfies_continuity (z d Qm t k g : ℝ) (hz : 0 < z) (hd : 0 < d) (hQm : 0 < Qm) (ht : 0 < t) (hk : 0 < k)
    (hg : 0 < g) :
    deriv (fun t ↦ Qm / d * (1 + g * exp ((-k) * t) * cos (π * z / d))) t = -deriv (fun z ↦ Qm * k * g / π * exp ((-k) * t) * sin (π * z / d)) z := by
  have hder1 : HasDerivAt (fun t ↦ Qm / d * (1 + g * exp ((-k) * t) * cos (π * z / d))) _ t :=
    (((((hasDerivAt_id' _).const_mul (-k)).exp.const_mul g).mul_const (cos (π * z / d))).const_add 1).const_mul (Qm / d)
  have hder2 : HasDerivAt (fun z ↦ Qm * k * g / π * exp ((-k) * t) * sin (π * z / d)) _ z :=
    (((hasDerivAt_id' _).const_mul π).div_const d).sin.const_mul (Qm * k * g / π * exp ((-k) * t))
  rw [hder1.deriv, hder2.deriv]
  field_simp

end VerticalRedistributionOfTrappedElectronsIn
